import Mathlib

/-!
# Wertheim association of hard spheres and the Yu–Wu closure for chains

In Wertheim's first-order association theory, take hard spheres of diameter σ and uniform density ρ, each with one self-bonding site holding at most one bond. With bonding volume K and contact cavity function y, x = ρKy. Xs is the unbonded fraction, Xv a trial value of it, and fs the association free energy per sphere in units of k_BT, the stationary value of Q = ln Xv − Xv + 1 − x·Xv²/2.

For chains, the Yu–Wu closure assumes y = 1/(1−n₃) + σn₂ζ/(4(1−n₃)²) + σ²n₂²ζ/(72(1−n₃)³), with ζ = 1 − |nV₂|²/n₂² and fundamental-measure weighted densities n₂, n₃, nV₂. In bulk, e is the packing fraction and ye the Carnahan–Starling contact value. For a step profile of density ρ at z > 0 beside a hard wall, t = z/σ + 1/2; for |z| < σ/2, n₂ = πσ²ρt and |nV₂| = πσ²ρt(1−t).
-/

open Real

namespace WertheimAssociationOfHardSpheresAnd

/-- For x > 0, the unbonded fraction Xs = 2/(1 + √(1 + 4x)) satisfies the mass-action equation x·Xs² = 1 − Xs. -/
theorem unbonded_fraction_solves_mass_action (x Xs : ℝ) (hx : 0 < x) (eXs : Xs = 2 / (1 + √(1 + 4 * x))) :
    x * Xs ^ 2 = 1 - Xs := by
  subst eXs
  grind

/-- At fixed x > 0, the derivative of Q with respect to the trial fraction Xv vanishes at Xv = Xs. -/
theorem trial_free_energy_stationary_at_unbonded_fraction (x Xs : ℝ) (hx : 0 < x) (eXs : Xs = 2 / (1 + √(1 + 4 * x))) :
    deriv (fun Xv ↦ log Xv - Xv + 1 - x * Xv ^ 2 / 2) Xs = 0 := by
  subst eXs
  have hder : HasDerivAt (fun Xv ↦ log Xv - Xv + 1 - x * Xv ^ 2 / 2) _ (2 / (1 + √(1 + 4 * x))) :=
    ((((hasDerivAt_id' _).log (by positivity)).fun_sub (hasDerivAt_id' _)).add_const 1).fun_sub ((((hasDerivAt_id' _).fun_pow 2).const_mul x).div_const 2)
  rw [hder.deriv]
  grind

/-- For x > 0, the value of Q at Xv = Xs equals Wertheim's expression fs = ln Xs − Xs/2 + 1/2. -/
theorem stationary_value_eq_association_free_energy (x Xs fs : ℝ) (hx : 0 < x) (eXs : Xs = 2 / (1 + √(1 + 4 * x)))
    (efs : fs = log Xs - Xs / 2 + 1 / 2) :
    log Xs - Xs + 1 - x * Xs ^ 2 / 2 = fs := by
  subst efs eXs
  grind

/-- For x > 0, the unbonded fraction changes with the bonding strength x according to x·dXs/dx = −Xs(1 − Xs)/(2 − Xs). -/
theorem unbonded_fraction_derivative_wrt_log_x (x Xs : ℝ) (hx : 0 < x) (hne : 2 - Xs ≠ 0) (eXs : Xs = 2 / (1 + √(1 + 4 * x))) :
    x * deriv (fun x ↦ 2 / (1 + √(1 + 4 * x))) x = (-Xs) * (1 - Xs) / (2 - Xs) := by
  subst eXs
  have hder : HasDerivAt (fun x ↦ 2 / (1 + √(1 + 4 * x))) _ x :=
    (hasDerivAt_const _ 2).fun_div (((((hasDerivAt_id' _).const_mul 4).const_add 1).sqrt (by positivity)).const_add 1) (by positivity)
  rw [hder.deriv]
  grind

/-- With the bulk values ζ = 1, n₃ = e and σn₂ = 6e inserted, the three terms of the Yu–Wu cavity function sum to the Carnahan–Starling contact value ye = (1 − e/2)/(1 − e)³. -/
theorem yu_wu_bulk_contact_value_eq_carnahan_starling (e ye : ℝ) (he : 0 < e) (hne : (1 - e) ^ 3 ≠ 0) (hne1 : 1 - e ≠ 0)
    (hne2 : 4 * (1 - e) ^ 2 ≠ 0) (hne3 : 72 * (1 - e) ^ 3 ≠ 0)
    (eye : ye = (1 - e / 2) / (1 - e) ^ 3) :
    1 / (1 - e) + 6 * e / (4 * (1 - e) ^ 2) + (6 * e) ^ 2 / (72 * (1 - e) ^ 3) = ye := by
  subst eye
  field_simp
  ring

/-- With the ratio |nV₂|/n₂ = t(1 − t)/t of the step profile near the wall inserted, the factor ζ = 1 − |nV₂|²/n₂² simplifies to t(2 − t) for t > 0. -/
theorem zeta_on_step_profile (t : ℝ) (ht : 0 < t) :
    1 - (t * (1 - t)) ^ 2 / t ^ 2 = t * (2 - t) := by
  field_simp
  ring

end WertheimAssociationOfHardSpheresAnd
